import Mathlib

/-!
# Canting and the sixfold in-plane barrier in a three-sublattice model of Mn₃Sn

Mn₃Sn is modelled by three uniform sublattices of classical in-plane moments at angles φₙ (n modulo 3), with easy axes αₙ = 2πn/3. The energy per cell is Σₙ[Js·cos(φₙ₊₁−φₙ) + Ds·sin(φₙ₊₁−φₙ) − Ks·cos²(φₙ−αₙ)], with antiferromagnetic exchange Js, Dzyaloshinskii–Moriya coupling Ds and anisotropy Ks ≪ Js.

In the inverse triangle, φₙ = φ−αₙ+δₙ, with overall orientation φ and canting angles δ₀ = u, δ₁ = w, δ₂ = −u−w. With xₙ = δₙ₊₁−δₙ, a bond has energy −(As/2)·cos xₙ + (Bs/2)·sin xₙ, where As = Js+√3·Ds and Bs = √3·Js−Ds.

Expanding to third order in Ks and minimising over the canting gives the orientation dependence −(U/2)·cos 6φ, with barrier per cell U = Ks³(3Js+7√3·Ds)/[9(Js+√3·Ds)³]. Dropping the cubic bond term gives 2Ks³/(3As²) instead. These two expressions are taken as given; the theorems prove algebraic steps around them.
-/

open Real

namespace CantingAndTheSixfoldInPlane

/-- For three canting angles u, w and −u−w, which sum to zero, the squared changes of the bond angles add up to three times the sum of the squared canting angles: Σₙ xₙ² = 3 Σₙ δₙ². -/
theorem sum_sq_bond_angle_changes_eq_three_sum_sq_canting (u w : ℝ) :
    (w - u) ^ 2 + ((-u) - 2 * w) ^ 2 + (2 * u + w) ^ 2 = 3 * (u ^ 2 + w ^ 2 + (u + w) ^ 2) := by
  ring

/-- The combination 6As − √3·Bs of the bond coefficients equals 3Js + 7√3·Ds, the factor in the numerator of the sixfold barrier. -/
theorem barrier_numerator_in_exchange_and_dm_couplings (Js Ds As Bs : ℝ) (hJs : 0 < Js) (hDs : 0 < Ds) (eAs : As = Js + √3 * Ds)
    (eBs : Bs = √3 * Js - Ds) :
    6 * As - √3 * Bs = 3 * Js + 7 * √3 * Ds := by
  subst eBs eAs
  grind

/-- At zero Dzyaloshinskii–Moriya coupling, the expression for the barrier U per cell reduces to Ks³/(3Js²). -/
theorem sixfold_barrier_at_zero_dm_coupling (Js Ks : ℝ) (hJs : 0 < Js) (hKs : 0 < Ks) (hne : 9 * (Js + √3 * 0) ^ 3 ≠ 0) :
    Ks ^ 3 * (3 * Js + 7 * √3 * 0) / (9 * (Js + √3 * 0) ^ 3) = Ks ^ 3 / (3 * Js ^ 2) := by
  field_simp
  ring

/-- At zero Dzyaloshinskii–Moriya coupling, the barrier expression 2Ks³/(3As²), which omits the cubic bond term, is twice the expression U, which includes it. -/
theorem harmonic_bonds_double_barrier_at_zero_dm_coupling (Js Ks : ℝ) (hJs : 0 < Js) (hKs : 0 < Ks)
    (hne : Ks ^ 3 * (3 * Js + 7 * √3 * 0) / (9 * (Js + √3 * 0) ^ 3) ≠ 0)
    (hne1 : 3 * (Js + √3 * 0) ^ 2 ≠ 0) (hne2 : 9 * (Js + √3 * 0) ^ 3 ≠ 0) :
    2 * Ks ^ 3 / (3 * (Js + √3 * 0) ^ 2) / (Ks ^ 3 * (3 * Js + 7 * √3 * 0) / (9 * (Js + √3 * 0) ^ 3)) = 2 := by
  field_simp
  ring

end CantingAndTheSixfoldInPlane
